# A sum of $M$ Gaussians reproduces $\mathrm{erf}(r/c)/r$ to within $2/(\sqrt\pi\,Mc)$ at every distance $r>0$

The smeared Coulomb potential $\mathrm{erf}(r/c)/r$ is an integral of Gaussians in $r$, and cutting that integral into $M$ equal steps gives a sum of $M$ Gaussians (the first has infinite width and is a constant) that is too large by at most $2/(\sqrt\pi\,Mc)$, whatever the distance. I would like to use this in QM/MM coupling, where $r$ is the distance from a classical (MM) charge and $c>0$ is the width over which the charge is smeared. The integral is

$$\frac{\mathrm{erf}(r/c)}{r}=\frac{2}{\sqrt\pi}\int_0^{1/c}e^{-r^2t^2}\,dt ,$$

and the sum takes the integrand at the left end of each step. Can the error bound be made rigorous, with a proof that a machine has checked?

## The error is the gap between a left sum and an integral

Yes, and the bound can be sharpened by a factor that depends on $r$. Write $v(r)=\mathrm{erf}(r/c)/r$, $h=1/(Mc)$ and

$$S(r)=\frac{2}{\sqrt\pi}\sum_{k=0}^{M-1}h\,e^{-r^2k^2h^2}.$$

For $r,c>0$ and $M\ge 1$,

$$0\le S(r)-v(r)\le \frac{2}{\sqrt\pi\,Mc}\left(1-e^{-r^2/c^2}\right).$$

Start from $\mathrm{erf}(x)=\frac{2}{\sqrt\pi}\int_0^x e^{-u^2}du$ at $x=r/c$. The substitution $u=rt$ gives $du=r\,dt$, which cancels the $1/r$ and yields your integral over $t\in[0,1/c]$. Now measure $t$ in grid steps, $t=hs$. Since $Mh=1/c$,

$$v(r)=\frac{2h}{\sqrt\pi}\int_0^M g(s)\,ds,\qquad g(s)=e^{-r^2(sh)^2},\qquad S(r)=\frac{2h}{\sqrt\pi}\sum_{k=0}^{M-1}g(k).$$

The function $g$ decreases on $[0,M]$, so $g(k+1)\le\int_k^{k+1}g(s)\,ds\le g(k)$. Summing over $k$ from $0$ to $M-1$,

$$\sum_{k=0}^{M-1}g(k+1)\le\int_0^M g(s)\,ds\le\sum_{k=0}^{M-1}g(k).$$

The outer sums share all terms except $g(0)$ and $g(M)$. The left sum therefore exceeds the integral by at least zero and at most $g(0)-g(M)=1-e^{-r^2/c^2}$. Multiplying by $2h/\sqrt\pi=2/(\sqrt\pi\,Mc)$ gives the result. The bracket is below 1, which gives your uniform bound with strict inequality.

**The constant is sharp.** The $k=0$ term of $S$ is the constant $2h/\sqrt\pi$, so $S(r)\ge 2h/\sqrt\pi$ for all $r$. The full Gaussian integral gives $\int_0^x e^{-u^2}du\le\sqrt\pi$ for $x\ge0$, hence $\mathrm{erf}(x)\le 2$ and $v(r)\le 2/r$. The error thus lies between $2h/\sqrt\pi-2/r$ and $2h/\sqrt\pi$, and tends to $2h/\sqrt\pi$ as $r\to\infty$. No smaller constant works for all $r$.

**Half weights at the ends.** Subtracting $\frac{h}{\sqrt\pi}(1-e^{-r^2/c^2})$ from $S$ turns it into the trapezoidal sum. This shifts the error interval so that it is centred on zero, and the bound on the absolute error is halved.

**Many charges.** For charges $q_a$ with widths $c_a$, the triangle inequality bounds the error of the total potential by $\sum_a|q_a|\cdot 2/(\sqrt\pi\,Mc_a)$.

Here is the complete Lean file.

```lean
import Mathlib

open scoped Real
open Filter Topology MeasureTheory

namespace QMMMGaussianExpansion

noncomputable section

/-- The error function, defined by its integral. -/
def erf (x : ℝ) : ℝ := 2 / √π * ∫ t in (0 : ℝ)..x, Real.exp (-t ^ 2)

/-- Potential at distance `r > 0` from a unit MM charge smeared with Gaussian width `c`. -/
def smearedCoulomb (c r : ℝ) : ℝ := erf (r / c) / r

/-- Spacing of the `M` grid points that divide the interval from `0` to `1 / c`. -/
def gridStep (c : ℝ) (M : ℕ) : ℝ := 1 / (M * c)

/-- The sum of `M` Gaussians in `r` that replaces the smeared Coulomb potential. The `k = 0` term
has infinite width and is a constant. -/
def gaussianSum (c : ℝ) (M : ℕ) (r : ℝ) : ℝ :=
  2 / √π * ∑ k ∈ Finset.range M,
    gridStep c M * Real.exp (-(r ^ 2 * ((k : ℝ) * gridStep c M) ^ 2))

/-- The grid step is positive for a positive width and at least one Gaussian. -/
lemma gridStep_pos {c : ℝ} {M : ℕ} (hc : 0 < c) (hM : 0 < M) : 0 < gridStep c M := by
  have hM' : (0 : ℝ) < M := Nat.cast_pos.mpr hM
  unfold gridStep
  positivity

/-- For `r > 0`, the smeared Coulomb potential is `2 / √π` times the grid step times the integral
over `[0, M]` of the Gaussians that the finite sum samples at the integers. -/
theorem smearedCoulomb_eq_grid_integral {c r : ℝ} {M : ℕ} (hc : 0 < c) (hr : 0 < r)
    (hM : 0 < M) :
    smearedCoulomb c r = 2 / √π * (gridStep c M *
      ∫ s in (0 : ℝ)..(M : ℝ), Real.exp (-(r ^ 2 * (s * gridStep c M) ^ 2))) := by
  have hM' : (0 : ℝ) < M := Nat.cast_pos.mpr hM
  have hh := gridStep_pos hc hM
  have hne : r * gridStep c M ≠ 0 := (mul_pos hr hh).ne'
  have e : r * gridStep c M * (M : ℝ) = r / c := by
    unfold gridStep
    field_simp
  -- substitute u = r h s
  have key : ∫ s in (0 : ℝ)..(M : ℝ), Real.exp (-(r ^ 2 * (s * gridStep c M) ^ 2))
      = (r * gridStep c M)⁻¹ * ∫ u in (0 : ℝ)..(r / c), Real.exp (-u ^ 2) := by
    have k := intervalIntegral.integral_comp_mul_left (a := 0) (b := (M : ℝ))
      (fun u : ℝ => Real.exp (-u ^ 2)) hne
    rw [mul_zero, e, smul_eq_mul] at k
    refine Eq.trans (intervalIntegral.integral_congr (fun s _ => ?_)) k
    show Real.exp (-(r ^ 2 * (s * gridStep c M) ^ 2)) = Real.exp (-(r * gridStep c M * s) ^ 2)
    congr 1
    ring
  have alg : ∀ I : ℝ, 2 / √π * I / r
      = 2 / √π * (gridStep c M * ((r * gridStep c M)⁻¹ * I)) := by
    intro I
    have hp : √π ≠ 0 := (Real.sqrt_pos.mpr Real.pi_pos).ne'
    have h0 := hh.ne'
    field_simp
  rw [key]
  exact alg _

/-- For a decreasing function, the left sum with unit steps exceeds the integral by at least
zero and at most the difference of the end values. -/
theorem left_sum_bounds (g : ℝ → ℝ) (M : ℕ) (hg : AntitoneOn g (Set.Icc (0 : ℝ) (M : ℝ))) :
    (∫ s in (0 : ℝ)..(M : ℝ), g s) ≤ ∑ k ∈ Finset.range M, g (k : ℝ) ∧
    ∑ k ∈ Finset.range M, g (k : ℝ) - (∫ s in (0 : ℝ)..(M : ℝ), g s) ≤ g 0 - g (M : ℝ) := by
  have hg' : AntitoneOn g (Set.Icc (0 : ℝ) (0 + (M : ℝ))) := by rwa [zero_add]
  have h1 := hg'.integral_le_sum
  have h2 := hg'.sum_le_integral
  simp only [zero_add] at h1 h2
  -- left and right sums differ only by the end values
  have t : ∑ k ∈ Finset.range M, g ((k + 1 : ℕ) : ℝ) + g ((0 : ℕ) : ℝ)
      = ∑ k ∈ Finset.range M, g (k : ℝ) + g (M : ℝ) :=
    (Finset.sum_range_succ' (fun i : ℕ => g (i : ℝ)) M).symm.trans
      (Finset.sum_range_succ (fun i : ℕ => g (i : ℝ)) M)
  rw [Nat.cast_zero] at t
  exact ⟨h1, by linarith⟩

/-- For `r > 0`, the `M`-Gaussian sum never lies below the smeared Coulomb potential, and exceeds it
by at most `2 / (√π M c)` times `1 - exp (-r² / c²)`. -/
theorem gaussianSum_error {c r : ℝ} {M : ℕ} (hc : 0 < c) (hr : 0 < r) (hM : 0 < M) :
    0 ≤ gaussianSum c M r - smearedCoulomb c r ∧
    gaussianSum c M r - smearedCoulomb c r
      ≤ 2 / (√π * M * c) * (1 - Real.exp (-(r / c) ^ 2)) := by
  have hM' : (0 : ℝ) < M := Nat.cast_pos.mpr hM
  have hh := gridStep_pos hc hM
  have hg : AntitoneOn (fun s : ℝ => Real.exp (-(r ^ 2 * (s * gridStep c M) ^ 2)))
      (Set.Icc (0 : ℝ) (M : ℝ)) := by
    intro a ha b _ hab
    have h := pow_le_pow_left₀ (mul_nonneg ha.1 hh.le)
      (mul_le_mul_of_nonneg_right hab hh.le) 2
    exact Real.exp_le_exp.mpr (neg_le_neg (mul_le_mul_of_nonneg_left h (sq_nonneg r)))
  obtain ⟨h1, h2⟩ := left_sum_bounds _ M hg
  -- the end values of the sampled function
  have g0 : Real.exp (-(r ^ 2 * (0 * gridStep c M) ^ 2)) = 1 := by simp
  have hMh : (M : ℝ) * gridStep c M = 1 / c := by
    unfold gridStep
    field_simp
  have gM : Real.exp (-(r ^ 2 * ((M : ℝ) * gridStep c M) ^ 2)) = Real.exp (-(r / c) ^ 2) := by
    rw [hMh]
    congr 1
    ring
  rw [g0, gM] at h2
  have diff : gaussianSum c M r - smearedCoulomb c r = 2 / √π * gridStep c M *
      (∑ k ∈ Finset.range M, Real.exp (-(r ^ 2 * ((k : ℝ) * gridStep c M) ^ 2))
        - ∫ s in (0 : ℝ)..(M : ℝ), Real.exp (-(r ^ 2 * (s * gridStep c M) ^ 2))) := by
    rw [smearedCoulomb_eq_grid_integral hc hr hM]
    unfold gaussianSum
    rw [← Finset.mul_sum]
    ring
  have pre : 2 / (√π * M * c) = 2 / √π * gridStep c M := by
    unfold gridStep
    ring
  have hp : 0 ≤ 2 / √π * gridStep c M := by positivity
  rw [diff, pre]
  exact ⟨mul_nonneg hp (sub_nonneg.2 h1), mul_le_mul_of_nonneg_left h2 hp⟩

/-- At every distance `r > 0` the error of the `M`-Gaussian sum is smaller than `2 / (√π M c)`. -/
theorem gaussianSum_uniform_error {c r : ℝ} {M : ℕ} (hc : 0 < c) (hr : 0 < r) (hM : 0 < M) :
    |gaussianSum c M r - smearedCoulomb c r| < 2 / (√π * M * c) := by
  have hM' : (0 : ℝ) < M := Nat.cast_pos.mpr hM
  obtain ⟨h1, h2⟩ := gaussianSum_error hc hr hM
  have hp : 0 < 2 / (√π * M * c) := by positivity
  rw [abs_of_nonneg h1]
  have he := mul_pos hp (Real.exp_pos (-(r / c) ^ 2))
  linarith

/-- At large distance the error of the `M`-Gaussian sum tends to `2 / (√π M c)`. -/
theorem gaussianSum_error_tendsto {c : ℝ} {M : ℕ} (hc : 0 < c) (hM : 0 < M) :
    Tendsto (fun r => gaussianSum c M r - smearedCoulomb c r) atTop
      (𝓝 (2 / (√π * M * c))) := by
  have hh := gridStep_pos hc hM
  have hs : 0 < √π := Real.sqrt_pos.mpr Real.pi_pos
  -- a crude bound on erf from the full Gaussian integral
  have herf : ∀ x : ℝ, 0 ≤ x → erf x ≤ 2 := by
    intro x hx
    have hi : Integrable (fun t : ℝ => Real.exp (-t ^ 2)) := by
      simpa using integrable_exp_neg_mul_sq (b := 1) one_pos
    have hI : ∫ t in (0 : ℝ)..x, Real.exp (-t ^ 2) ≤ √π := by
      rw [intervalIntegral.integral_of_le hx]
      calc _ ≤ ∫ t : ℝ, Real.exp (-t ^ 2) :=
            setIntegral_le_integral hi (Eventually.of_forall fun t => (Real.exp_pos _).le)
        _ = √π := by simpa using integral_gaussian 1
    calc erf x ≤ 2 / √π * √π := mul_le_mul_of_nonneg_left hI (by positivity)
      _ = 2 := div_mul_cancel₀ 2 hs.ne'
  -- the k = 0 term does not decay
  have hS : ∀ r : ℝ, 2 / (√π * M * c) ≤ gaussianSum c M r := by
    intro r
    have h := Finset.single_le_sum
      (f := fun k : ℕ => gridStep c M * Real.exp (-(r ^ 2 * ((k : ℝ) * gridStep c M) ^ 2)))
      (fun k _ => (mul_pos hh (Real.exp_pos _)).le) (Finset.mem_range.mpr hM)
    have h0 : gridStep c M * Real.exp (-(r ^ 2 * (((0 : ℕ) : ℝ) * gridStep c M) ^ 2))
        = gridStep c M := by simp
    beta_reduce at h
    rw [h0] at h
    calc 2 / (√π * M * c) = 2 / √π * gridStep c M := by unfold gridStep; ring
      _ ≤ gaussianSum c M r := mul_le_mul_of_nonneg_left h (by positivity)
  have hlim : Tendsto (fun r : ℝ => 2 / (√π * M * c) - 2 / r) atTop
      (𝓝 (2 / (√π * M * c))) := by
    have h2 : Tendsto (fun r : ℝ => 2 / r) atTop (𝓝 0) :=
      tendsto_const_nhds.div_atTop tendsto_id
    have h3 := (tendsto_const_nhds (x := 2 / (√π * M * c)) (f := (atTop : Filter ℝ))).sub h2
    rwa [sub_zero] at h3
  refine tendsto_of_tendsto_of_tendsto_of_le_of_le' hlim tendsto_const_nhds ?_ ?_
  · filter_upwards [eventually_gt_atTop (0 : ℝ)] with r hr
    have hv : smearedCoulomb c r ≤ 2 / r :=
      div_le_div_of_nonneg_right (herf _ (div_pos hr hc).le) hr.le
    linarith [hS r]
  · filter_upwards [eventually_gt_atTop (0 : ℝ)] with r hr
    exact (le_abs_self _).trans (gaussianSum_uniform_error hc hr hM).le

/-- For `r > 0`, halving the weight of the constant term and adding the Gaussian `exp (-r² / c²)`
with half weight gives an error of at most `1 / (√π M c)` times `1 - exp (-r² / c²)`. -/
theorem trapezoid_error {c r : ℝ} {M : ℕ} (hc : 0 < c) (hr : 0 < r) (hM : 0 < M) :
    |gaussianSum c M r - 1 / (√π * M * c) * (1 - Real.exp (-(r / c) ^ 2))
        - smearedCoulomb c r| ≤ 1 / (√π * M * c) * (1 - Real.exp (-(r / c) ^ 2)) := by
  obtain ⟨h1, h2⟩ := gaussianSum_error hc hr hM
  have e : 2 / (√π * M * c) * (1 - Real.exp (-(r / c) ^ 2))
      = 2 * (1 / (√π * M * c) * (1 - Real.exp (-(r / c) ^ 2))) := by ring
  rw [e] at h2
  rw [abs_le]
  constructor <;> linarith

/-- For MM charges `q a` of widths `c a` at positions `R a`, replacing each smeared potential by `M`
Gaussians changes the total potential at a point `x` different from every `R a` by at most `∑ |q a|
· 2 / (√π M c a)`. -/
theorem embedding_potential_error {ι : Type*} [Fintype ι] (q c : ι → ℝ)
    (R : ι → EuclideanSpace ℝ (Fin 3)) (x : EuclideanSpace ℝ (Fin 3)) {M : ℕ}
    (hc : ∀ a, 0 < c a) (hx : ∀ a, x ≠ R a) (hM : 0 < M) :
    |∑ a, q a * gaussianSum (c a) M (dist x (R a))
        - ∑ a, q a * smearedCoulomb (c a) (dist x (R a))|
      ≤ ∑ a, |q a| * (2 / (√π * M * c a)) := by
  rw [← Finset.sum_sub_distrib]
  refine (Finset.abs_sum_le_sum_abs _ _).trans (Finset.sum_le_sum fun a _ => ?_)
  rw [← mul_sub, abs_mul]
  exact mul_le_mul_of_nonneg_left
    (gaussianSum_uniform_error (hc a) (dist_pos.mpr (hx a)) hM).le (abs_nonneg _)

end

end QMMMGaussianExpansion
```

```lean
#print axioms QMMMGaussianExpansion.gaussianSum_uniform_error
#print axioms QMMMGaussianExpansion.gaussianSum_error_tendsto
#print axioms QMMMGaussianExpansion.trapezoid_error
#print axioms QMMMGaussianExpansion.embedding_potential_error
```

```
'QMMMGaussianExpansion.gaussianSum_uniform_error' depends on axioms: [propext, Classical.choice, Quot.sound]
'QMMMGaussianExpansion.gaussianSum_error_tendsto' depends on axioms: [propext, Classical.choice, Quot.sound]
'QMMMGaussianExpansion.trapezoid_error' depends on axioms: [propext, Classical.choice, Quot.sound]
'QMMMGaussianExpansion.embedding_potential_error' depends on axioms: [propext, Classical.choice, Quot.sound]
```

## What the definitions and theorems say

`erf` is the integral from 0 to `x` with prefactor $2/\sqrt\pi$. `smearedCoulomb c r` is $v(r)$, `gridStep c M` is $h$, and `gaussianSum c M r` is $S(r)$. The index set `Finset.range M` runs over $k=0,\dots,M-1$, so the constant term is included and the Gaussian at the end point $t=1/c$ is not.

In atomic units, $v$ is the potential of a unit charge with density proportional to $e^{-r^2/c^2}$; the standard deviation along each axis is $c/\sqrt2$. The file takes $v$ as a definition and does not derive it from Poisson's equation. An electron near a charge $q$ has potential energy $-q\,v(r)$.

The theorems state the following:

- `smearedCoulomb_eq_grid_integral` is the integral representation in the variable $s$. With $M=1$ the step is $1/c$, and $t=s/c$ returns your form.
- `gaussianSum_error` is the two-sided bound, and `gaussianSum_uniform_error` is the strict bound for every $r>0$.
- `gaussianSum_error_tendsto` gives the limit of the error as $r\to\infty$ at fixed $c$ and $M$.
- `trapezoid_error` is the halved bound.
- `embedding_potential_error` treats a finite set `ι` of charges at positions `R a` in three-dimensional Euclidean space, with charges of either sign, individual widths and a common $M$.

The hypothesis `hx` keeps the field point `x` away from the charges. It matters because Lean sets division by zero to 0, so `smearedCoulomb c 0` is 0 and not the physical limit $2/(\sqrt\pi\,c)$.

The result controls the potential of fixed, non-polarisable MM charges without periodic images, point by point. For a fixed density of $N$ electrons, integrating the bound would limit the error in the electron–MM energy to $N$ times the same sum, a step that the file does not take.

## How the Lean proof follows the derivation

`smearedCoulomb_eq_grid_integral` makes both substitutions at once, $u=rhs$, through `intervalIntegral.integral_comp_mul_left`. The equation `e` identifies the new upper limit, $rhM=r/c$, and `alg` cancels the factors of $r$ and $h$.

`left_sum_bounds` is the comparison of sum and integral for any decreasing `g`. Its equation `t` splits the sum of $g(0),\dots,g(M)$ in two ways, once by removing the first term and once by removing the last. This is the statement that left and right sums differ only by the end values.

`gaussianSum_error` first shows that the sampled Gaussian is decreasing (`hg`): for $0\le a\le b$, squaring preserves the order and the minus sign in the exponent reverses it. It then evaluates the end values (`g0`, `gM`), writes $S-v$ as $2h/\sqrt\pi$ times the gap between sum and integral (`diff`), and multiplies the bounds by this nonnegative factor.

The uniform bound follows because the exponential is strictly positive. In the limit theorem, `herf` is the estimate $\mathrm{erf}\le2$, `hS` keeps only the $k=0$ term, and a squeeze finishes the argument. The trapezoidal bound is linear arithmetic on the two-sided bound, and the embedding bound applies the triangle inequality and then the uniform bound to each charge.

## Monotonicity in place of derivatives

The proof turns on two Mathlib lemmas, `AntitoneOn.integral_le_sum` and `AntitoneOn.sum_le_integral`, which `left_sum_bounds` calls as `hg'.integral_le_sum` and `hg'.sum_le_integral`. They compare the integral of a decreasing function with its left and right sums. They ask for no derivative and no continuity, since a function that is monotone on a closed bounded interval is already integrable there.

Both lemmas work with steps of length one, on an interval from a starting point $x_0$ to $x_0$ plus a natural number. That is why the potential is first written in grid units: the samples then sit at the integers and $h$ becomes a prefactor. It is also why `hg'` restates the interval with right end `0 + (M : ℝ)`, the shape that the lemmas expect.

## Gaussians on a grid in a QM/MM code

A Gaussian in $r$ factorises into functions of $x$, $y$ and $z$, so its values on a rectangular grid come from three one-dimensional tables. Broad Gaussians can also be placed on coarse grids. The GEEP scheme in CP2K uses such an expansion of the smeared potential, with fitted amplitudes and a smooth remainder in place of the equal steps used here.

The equal-step sum itself takes a few lines of Python:

```python
from math import exp, pi, sqrt

def gaussian_sum(c, M, r):
    h = 1 / (M * c)
    return 2 / sqrt(pi) * sum(h * exp(-(r * k * h)**2) for k in range(M))
```

To guarantee a tolerance $\varepsilon$ for a unit charge at all distances, it is enough to take $M\ge 2/(\sqrt\pi\,c\,\varepsilon)$. With $c=1$ and $\varepsilon=10^{-3}$ in atomic units this means $M=1129$. No smaller $M$ meets this tolerance at all distances, because the error of the sum tends to $2/(\sqrt\pi\,Mc)$ as $r\to\infty$.
